import Mathlib

/-!
# Algebraic identities for the Fano profile

A weak probe excites a ground state to a discrete state and to a continuum normalized in energy. Vc is the Hamiltonian matrix element coupling these two; Mp and mc are the transition amplitudes from the ground state to the discrete state and to the continuum. All three are real and energy independent, Vc and mc are nonzero, and there is no other damping.

For a flat continuum (a band centred on the discrete state and much wider than Γ = 2π·Vc²), the golden rule gives the Fano profile σ/σ₀ = (q + ep)²/(1 + ep²). Here σ is the spectrum, σ₀ = K·mc² is the uncoupled continuum's background, and K is a positive constant. The reduced detuning is ep = 2(E − Eᵣ)/Γ, with excitation energy E and resonance energy Eᵣ, and q = Mp/(π·Vc·mc) is the asymmetry parameter. The uncoupled discrete line has strength K·Mp².
-/

open Real

namespace AlgebraicIdentitiesForTheFanoProfile

/-- The Fano profile (q + ep)²/(1 + ep²) equals 1 + q² minus the term (1 − q·ep)²/(1 + ep²). -/
theorem fano_profile_eq_one_add_q_sq_sub_square_term (ep q : ℝ) (hne : 1 + ep ^ 2 ≠ 0) :
    (q + ep) ^ 2 / (1 + ep ^ 2) = 1 + q ^ 2 - (1 - q * ep) ^ 2 / (1 + ep ^ 2) := by
  field_simp
  ring

/-- The relative excess of the Fano profile over the background, σ/σ₀ − 1, is the sum of the Lorentzian term (q² − 1)/(1 + ep²) and the term 2q·ep/(1 + ep²), which is odd in the detuning. -/
theorem fano_excess_eq_lorentzian_add_odd_term (ep q : ℝ) (hne : 1 + ep ^ 2 ≠ 0) :
    (q + ep) ^ 2 / (1 + ep ^ 2) - 1 = (q ^ 2 - 1) / (1 + ep ^ 2) + 2 * q * ep / (1 + ep ^ 2) := by
  field_simp
  ring

/-- For positive Vc, Mp and mc, the product mc²·(πΓ/2)·q², with Γ = 2π·Vc² and q = Mp/(π·Vc·mc), equals Mp², the squared transition amplitude to the discrete state. -/
theorem discrete_amplitude_sq_from_width_and_asymmetry (Vc Mp mc : ℝ) (hVc : 0 < Vc) (hMp : 0 < Mp) (hmc : 0 < mc) :
    mc ^ 2 * (π * 2 * π * Vc ^ 2 / 2) * (Mp / (π * Vc * mc)) ^ 2 = Mp ^ 2 := by
  field_simp

end AlgebraicIdentitiesForTheFanoProfile
